import Mathlib

/-!
# Sputtered atoms: the Thompson law per unit speed and a calculus step for continuous ionisation

Sputtered atoms of mass m and surface binding energy Us leave steadily in a fixed direction without colliding. An atom of speed v has energy E = m·v²/2. The flux per unit energy is assumed to follow the Thompson law, proportional to E/(E + Us)³ for all E > 0. Multiplying by dE/dv gives the flux per unit speed.

A continuous ioniser of length ℓ and constant ionisation rate κ ionises an atom with probability 1 − exp(−w), where w = κℓ/v is dimensionless. How the ratio of these probabilities for two speeds changes with κℓ is governed by h(w) = w/(exp(w) − 1). The derivative dh/dw has the sign of its numerator, exp(w) − 1 − w·exp(w).
-/

open Real

namespace SputteredAtomsTheThompsonLawPer

/-- For positive v, Us and m, the Thompson expression E/(E + Us)³ at E = m·v²/2, multiplied by dE/dv, equals 4v³/(m·(v² + 2Us/m)³). -/
theorem thompson_flux_per_unit_speed (v Us m : ℝ) (hv : 0 < v) (hUs : 0 < Us) (hm : 0 < m) :
    m * v ^ 2 / 2 / (m * v ^ 2 / 2 + Us) ^ 3 * deriv (fun v ↦ m * v ^ 2 / 2) v = 4 * v ^ 3 / (m * (v ^ 2 + 2 * Us / m) ^ 3) := by
  have hder : HasDerivAt (fun v ↦ m * v ^ 2 / 2) _ v :=
    (((hasDerivAt_id' _).fun_pow 2).const_mul m).div_const 2
  rw [hder.deriv]
  field_simp
  ring

/-- For w > 0, the derivative with respect to w of exp(w) − 1 − w·exp(w), the numerator of dh/dw, equals −w·exp(w). -/
theorem deriv_of_ionisation_slope_numerator (w : ℝ) (hw : 0 < w) :
    deriv (fun w ↦ exp w - 1 - w * exp w) w = (-w) * exp w := by
  have hder : HasDerivAt (fun w ↦ exp w - 1 - w * exp w) _ w :=
    ((hasDerivAt_id' _).exp.sub_const 1).fun_sub ((hasDerivAt_id' _).fun_mul (hasDerivAt_id' _).exp)
  rw [hder.deriv]
  ring

end SputteredAtomsTheThompsonLawPer
